import Mathlib

/-!
# First-order interaction correction to the pressure of a massless QED plasma

A neutral equilibrium plasma of photons and massless electrons and positrons (an inert background cancels any net charge) has temperature t and electron chemical potential m, both taken positive. Units are ħ = c = k_B = 1, and a = e²/(4π) is the fine-structure constant.

The following expressions are taken as given. The ideal-gas pressure is p0. Its order-e² correction is p2 = 2e²·I_F·(2I_B − I_F), with photon and lepton one-loop sum-integrals I_B = cc + w and I_F = cc − y. Their vacuum part cc vanishes in dimensional regularisation. The thermal photon integral is w = J_B = t²/12; the thermal lepton integral, written y or JFs, is J_F = t²/24 + m²/(8π²). The factors ka and kb multiply the m-independent and m-dependent parts of the ideal-gas pressure.
-/

open Real

namespace FirstOrderInteractionCorrectionToThe

/-- The factorised correction p2/e² = 2·I_F·(2I_B − I_F) expands to 2cc² + 4cc·J_B − 2J_F·(2J_B + J_F), with no term in cc·J_F. -/
theorem two_loop_pressure_in_vacuum_and_thermal_parts (cc w y : ℝ) (hw : 0 < w) (hy : 0 < y) :
    2 * (cc - y) * (2 * (cc + w) - (cc - y)) = 2 * cc ^ 2 + 4 * cc * w - 2 * y * (2 * w + y) := by
  ring

/-- The product 4·J_B·J_F, which is the photon–lepton term of the pressure correction divided by −e², equals (4t⁴ + 12m²t²/π²)/288. -/
theorem photon_lepton_term_in_temperature_and_chemical_potential (t m JFs : ℝ) (ht : 0 < t) (hm : 0 < m) (eJFs : JFs = t ^ 2 / 24 + m ^ 2 / (8 * π ^ 2)) :
    4 * (t ^ 2 / 12) * JFs = (4 * t ^ 4 + 12 * m ^ 2 * t ^ 2 / π ^ 2) / 288 := by
  subst eJFs
  ring

/-- The quantity 2·J_F², which is the lepton–lepton term of the pressure correction divided by −e², equals (t⁴ + 6m²t²/π² + 9m⁴/π⁴)/288. -/
theorem lepton_lepton_term_in_temperature_and_chemical_potential (t m JFs : ℝ) (ht : 0 < t) (hm : 0 < m) (eJFs : JFs = t ^ 2 / 24 + m ^ 2 / (8 * π ^ 2)) :
    2 * JFs ^ 2 = (t ^ 4 + 6 * m ^ 2 * t ^ 2 / π ^ 2 + 9 * m ^ 4 / π ^ 4) / 288 := by
  subst eJFs
  ring

/-- Adding the correction p2 = −(4πa/288)·(5t⁴ + 18m²t²/π² + 9m⁴/π⁴) to the ideal-gas pressure multiplies its term 11π²t⁴/180 by ka = 1 − 25a/(22π). Both terms that depend on the chemical potential, m²t²/6 and m⁴/(12π²), are multiplied by the same factor kb = 1 − 3a/(2π). -/
theorem correction_rescales_ideal_gas_pressure_terms (t m a ka kb p0 p2 : ℝ) (ht : 0 < t) (hm : 0 < m) (ha : 0 < a)
    (eka : ka = 1 - 25 * a / (22 * π)) (ekb : kb = 1 - 3 * a / (2 * π))
    (ep0 : p0 = 11 * π ^ 2 * t ^ 4 / 180 + m ^ 2 * t ^ 2 / 6 + m ^ 4 / (12 * π ^ 2))
    (ep2 : p2 = (-4) * π * a / 288 * (5 * t ^ 4 + 18 * m ^ 2 * t ^ 2 / π ^ 2 + 9 * m ^ 4 / π ^ 4)) :
    p0 + p2 = 11 * π ^ 2 * t ^ 4 / 180 * ka + (m ^ 2 * t ^ 2 / 6 + m ^ 4 / (12 * π ^ 2)) * kb := by
  subst ep2 ep0 ekb eka
  field_simp
  ring

end FirstOrderInteractionCorrectionToThe
